import Mathlib

/-!
# Linear-parabolic oxidation of silicon carbide with CO out-diffusion

A flat oxide grows by SiC + 3/2 O₂ ⇌ SiO₂ + CO, with O₂ diffusing inward and CO outward. Transport is quasi-steady, the reaction rate is linear in the interface concentrations, and all coefficients are constant. The thickness XT then obeys XT² + A1·XT = B1·T. Here B1 is the parabolic rate constant, B1/A1 the linear rate constant, and T the time plus an offset for any initial oxide.

k1 and k2 are the forward and reverse rate constants, d1 and d2 the O₂ and CO diffusivities in the oxide, and n the number of SiO₂ units per volume. s1 is the dissolved O₂ concentration in equilibrium with the gas. bb = 3·k1/(2·d1) + k2/d2 multiplies the thickness in the growth rate's denominator. For CO-free gas, the parabolic rate constant is 2·k1·s1/(n·bb).
-/

open Real

namespace LinearParabolicOxidationOfSiliconCarbide

/-- For positive A1, B1 and T, the oxide thickness XT = (A1/2)·(√(1 + 4·B1·T/A1²) − 1) has the derivative B1/(A1 + 2·XT) with respect to T. -/
theorem growth_rate_of_linear_parabolic_law (A1 B1 T XT : ℝ) (hA1 : 0 < A1) (hB1 : 0 < B1) (hT : 0 < T) (hne : A1 + 2 * XT ≠ 0)
    (eXT : XT = A1 / 2 * (√(1 + 4 * B1 * T / A1 ^ 2) - 1)) :
    deriv (fun T ↦ A1 / 2 * (√(1 + 4 * B1 * T / A1 ^ 2) - 1)) T = B1 / (A1 + 2 * XT) := by
  subst eXT
  have hder : HasDerivAt (fun T ↦ A1 / 2 * (√(1 + 4 * B1 * T / A1 ^ 2) - 1)) _ T :=
    ((((((hasDerivAt_id' _).const_mul (4 * B1)).div_const (A1 ^ 2)).const_add 1).sqrt (by positivity)).sub_const 1).const_mul (A1 / 2)
  rw [hder.deriv]
  grind

/-- For positive parameters, the parabolic rate constant in CO-free gas, 2·k1·s1/(n·bb), equals 2·s1/(n·(3/(2·d1) + k2/(k1·d2))). -/
theorem parabolic_constant_in_co_free_gas (k1 k2 d1 d2 s1 n bb : ℝ) (hk1 : 0 < k1) (hk2 : 0 < k2) (hd1 : 0 < d1) (hd2 : 0 < d2)
    (hs1 : 0 < s1) (hn : 0 < n) (ebb : bb = 3 * k1 / (2 * d1) + k2 / d2) :
    2 * k1 * s1 / (n * bb) = 2 * s1 / (n * (3 / (2 * d1) + k2 / (k1 * d2))) := by
  subst ebb
  field_simp

end LinearParabolicOxidationOfSiliconCarbide
